import Mathlib

/-!
# Acoustic phonon transmission across a vacuum gap

A longitudinal sound wave of angular frequency w crosses a vacuum gap between two half-spaces. The gap acts as a massless spring whose force gradient per area has magnitude G. At normal incidence, the transmitted energy fraction is taken as 4·Z1·Z2/((Z1 + Z2)² + (w·Z1·Z2/G)²), where Z1 and Z2 are the acoustic impedances (density times longitudinal sound speed) of the two solids. For weak coupling it is taken as 4·G²/(w²·Z1·Z2).

For the nonretarded van der Waals energy per area −A/(12π·y²), with Hamaker constant A and gap width y, G equals A/(2π·y⁴).

For oblique incidence, both solids are identical, with impedance Z2 and no shear stiffness. The cosine of the angle between the wave's direction and the surface normal is m, and each impedance in the normal-incidence formula is replaced by Z2/m.
-/

open Real

namespace AcousticPhononTransmissionAcrossAVacuum

/-- With the van der Waals force gradient A/(2π·y⁴) inserted, the weak-coupling transmission equals A²/(π²·w²·Z1·Z2·y⁸). It thus varies as the inverse eighth power of the gap width. -/
theorem weak_coupling_transmission_for_van_der_waals_gap (Z1 Z2 w A y : ℝ) (hZ1 : 0 < Z1) (hZ2 : 0 < Z2) (hw : 0 < w) (hA : 0 < A) (hy : 0 < y) :
    4 * (A / (2 * π * y ^ 4)) ^ 2 / (w ^ 2 * Z1 * Z2) = A ^ 2 / (π ^ 2 * w ^ 2 * Z1 * Z2 * y ^ 8) := by
  ring

/-- With both impedances set to Z2/m, the spring-gap transmission formula simplifies to m²/(m² + (w·Z2/(2·G))²). -/
theorem oblique_transmission_between_identical_solids (Z2 w G m : ℝ) (hZ2 : 0 < Z2) (hw : 0 < w) (hG : 0 < G) (hm : 0 < m) :
    4 * (Z2 / m) * (Z2 / m) / ((Z2 / m + Z2 / m) ^ 2 + (w * (Z2 / m) * (Z2 / m) / G) ^ 2) = m ^ 2 / (m ^ 2 + (w * Z2 / (2 * G)) ^ 2) := by
  field_simp
  ring

end AcousticPhononTransmissionAcrossAVacuum
